import Mathlib

/-!
# Decomposition of SiO₂ on silicon: SiO flux through the film and activation energy of the rate bound

An SiO₂ film on silicon thins uniformly in vacuum by Si(s) + SiO₂(s) ⇌ 2 SiO(g), with pure solids and ideal SiO gas. Ts is the temperature, ms the SiO molecular mass, kk Boltzmann's constant, Na Avogadro's constant, p0 the standard pressure, and Ns the number of SiO₂ units per oxide volume. hh and ss are the standard reaction enthalpy and entropy per two moles of SiO; hh, ss and Ns are temperature-independent. The equilibrium SiO pressure is pe = p0·exp(−(hh − Ts·ss)/(2·Na·kk·Ts)), and ww = √(2π·ms·kk·Ts). The SiO flux is bounded by the Hertz–Knudsen flux pe/ww, the thinning rate by pe/(2·Ns·ww).

In the transport model the buried interface is at equilibrium; xx is the film thickness, Pm its permeability, aa the sticking coefficient. At effective surface pressure pₛ, the surface emits the flux aa·pₛ/ww, and Pm·(pe − pₛ)/xx crosses the film.
-/

open Real

namespace DecompositionOfSioOnSiliconSio

/-- At the effective surface pressure pₛ = pe/(1 + aa·xx/(Pm·ww)), the SiO flux aa·pₛ/ww emitted by the surface equals the maximum flux pe/ww divided by 1/aa + xx/(Pm·ww). -/
theorem surface_emission_flux_eq_series_form (xx ww pe Pm aa : ℝ) (hxx : 0 < xx) (hww : 0 < ww) (hpe : 0 < pe) (hPm : 0 < Pm)
    (haa : 0 < aa) :
    aa * (pe / (1 + aa * xx / (Pm * ww))) / ww = pe / ww / (1 / aa + xx / (Pm * ww)) := by
  field_simp

/-- At the effective surface pressure pₛ = pe/(1 + aa·xx/(Pm·ww)), the SiO flux Pm·(pe − pₛ)/xx through the film equals the maximum flux pe/ww divided by 1/aa + xx/(Pm·ww). -/
theorem film_transport_flux_eq_series_form (xx ww pe Pm aa : ℝ) (hxx : 0 < xx) (hww : 0 < ww) (hpe : 0 < pe) (hPm : 0 < Pm)
    (haa : 0 < aa) :
    Pm * (pe - pe / (1 + aa * xx / (Pm * ww))) / xx = pe / ww / (1 / aa + xx / (Pm * ww)) := by
  field_simp
  ring

/-- The apparent activation energy of the upper bound on the thinning rate, kk·Ts² times the temperature derivative of its logarithm, equals the reaction enthalpy per SiO molecule, hh/(2·Na), minus kk·Ts/2. -/
theorem apparent_activation_energy_of_max_thinning_rate (ms p0 Ts hh kk Ns ss Na : ℝ) (hms : 0 < ms) (hp0 : 0 < p0) (hTs : 0 < Ts) (hhh : 0 < hh)
    (hkk : 0 < kk) (hNs : 0 < Ns) (hss : 0 < ss) (hNa : 0 < Na) :
    kk * Ts ^ 2 * deriv (fun Ts ↦ log (p0 * exp ((-(hh - Ts * ss)) / (2 * Na * kk * Ts)) / (2 * Ns * √(2 * π * ms * kk * Ts)))) Ts = hh / (2 * Na) - kk * Ts / 2 := by
  have hder : HasDerivAt (fun Ts ↦ log (p0 * exp ((-(hh - Ts * ss)) / (2 * Na * kk * Ts)) / (2 * Ns * √(2 * π * ms * kk * Ts)))) _ Ts :=
    ((((((hasDerivAt_id' _).mul_const ss).const_sub hh).fun_neg.fun_div ((hasDerivAt_id' _).const_mul (2 * Na * kk)) (by positivity)).exp.const_mul p0).fun_div ((((hasDerivAt_id' _).const_mul (2 * π * ms * kk)).sqrt (by positivity)).const_mul (2 * Ns)) (by positivity)).log (by positivity)
  rw [hder.deriv]
  field_simp
  rw [Real.sq_sqrt (by positivity)]
  ring

end DecompositionOfSioOnSiliconSio
